import Mathlib

/-!
# Final temperature of an ideal gas after rapid filling of a rigid chamber

A rigid chamber holding residual gas at pressure P₁ and temperature T₁ is filled to pressure P₂ from a supply at constant stagnation temperature T₀. Both gases are the same ideal gas with constant heat capacities, no heat reaches the walls, and at the end the pressure is uniform and the bulk kinetic energy has dissipated. T₂ is the final temperature, averaged over the amount of gas.

Symbols: r = P₁/P₂, th = T₁/T₀, tau = T₂/T₀, g = C_P/C_V, and Nf is the amount of added gas divided by the amount of residual gas. The energy balance gives tau = g/(1 + r(g/th − 1)) and Nf = th(1 − r)/(r g), which the theorems take as their starting point.
-/

open Real

namespace FinalTemperatureOfAnIdealGas

/-- The final temperature ratio from the energy balance can be written as tau = g th/(th(1 − r) + r g). -/
theorem final_temperature_as_single_fraction (r th g tau : ℝ) (hr : 0 < r) (hth : 0 < th) (hg : 0 < g)
    (hne : 1 + r * (g / th - 1) ≠ 0) (hne1 : th * (1 - r) + r * g ≠ 0)
    (etau : tau = g / (1 + r * (g / th - 1))) :
    tau = g * th / (th * (1 - r) + r * g) := by
  subst etau
  field_simp
  ring

/-- The final temperature is the mean of T₁ and g T₀, weighted by the amounts of residual and added gas. -/
theorem final_temperature_is_weighted_mean (r th g Nf tau : ℝ) (hr : 0 < r) (hth : 0 < th) (hg : 0 < g)
    (hne : 1 + r * (g / th - 1) ≠ 0) (hne1 : 1 + Nf ≠ 0) (eNf : Nf = th * (1 - r) / (r * g))
    (etau : tau = g / (1 + r * (g / th - 1))) :
    tau = (th + g * Nf) / (1 + Nf) := by
  subst etau eNf
  field_simp
  ring

/-- At fixed r and g, the logarithmic derivative of tau with respect to th is 1/(1 + Nf), the share of the residual gas in the final amount. -/
theorem log_derivative_wrt_initial_temperature (r th g Nf tau : ℝ) (hr : 0 < r) (hth : 0 < th) (hg : 0 < g)
    (hne : 1 + r * (g / th - 1) ≠ 0) (hne1 : tau ≠ 0) (hne2 : 1 + Nf ≠ 0)
    (eNf : Nf = th * (1 - r) / (r * g)) (etau : tau = g / (1 + r * (g / th - 1))) :
    th * deriv (fun th ↦ g / (1 + r * (g / th - 1))) th / tau = 1 / (1 + Nf) := by
  subst etau eNf
  have hder : HasDerivAt (fun th ↦ g / (1 + r * (g / th - 1))) _ th :=
    (hasDerivAt_const _ g).fun_div (((((hasDerivAt_const _ g).fun_div (hasDerivAt_id' _) (by positivity)).sub_const 1).const_mul r).const_add 1) hne
  rw [hder.deriv]
  field_simp
  ring

/-- At fixed th and g, the logarithmic derivative of tau with respect to P₂/P₁ = 1/r is 1 − tau/g. -/
theorem log_derivative_wrt_pressure_ratio (r th g tau : ℝ) (hr : 0 < r) (hth : 0 < th) (hg : 0 < g)
    (hne : 1 + r * (g / th - 1) ≠ 0) (hne1 : tau ≠ 0)
    (etau : tau = g / (1 + r * (g / th - 1))) :
    (-r) * deriv (fun r ↦ g / (1 + r * (g / th - 1))) r / tau = 1 - tau / g := by
  subst etau
  have hder : HasDerivAt (fun r ↦ g / (1 + r * (g / th - 1))) _ r :=
    (hasDerivAt_const _ g).fun_div (((hasDerivAt_id' _).mul_const (g / th - 1)).const_add 1) hne
  rw [hder.deriv]
  grind

/-- For an initially empty chamber (r = 0), the derivative of the final temperature ratio with respect to r is −g(g − th)/th. -/
theorem slope_at_empty_start (th g : ℝ) (hth : 0 < th) (hg : 0 < g) (hne : 1 + 0 * (g / th - 1) ≠ 0) :
    deriv (fun r ↦ g / (1 + r * (g / th - 1))) 0 = (-g) * (g - th) / th := by
  have hder : HasDerivAt (fun r ↦ g / (1 + r * (g / th - 1))) _ 0 :=
    (hasDerivAt_const _ g).fun_div (((hasDerivAt_id' _).mul_const (g / th - 1)).const_add 1) (by positivity)
  rw [hder.deriv]
  grind

/-- Where initial and final pressure coincide (r = 1), the derivative of the final temperature ratio with respect to r is −th(g − th)/g. -/
theorem slope_at_vanishing_top_up (th g : ℝ) (hth : 0 < th) (hg : 0 < g) (hne : 1 + 1 * (g / th - 1) ≠ 0) :
    deriv (fun r ↦ g / (1 + r * (g / th - 1))) 1 = (-th) * (g - th) / g := by
  have hder : HasDerivAt (fun r ↦ g / (1 + r * (g / th - 1))) _ 1 :=
    (hasDerivAt_const _ g).fun_div (((hasDerivAt_id' _).mul_const (g / th - 1)).const_add 1) (by positivity)
  rw [hder.deriv]
  grind

/-- At r = 1, the ratio of added to residual gas increases at the rate th/g as r is lowered. -/
theorem added_gas_per_small_top_up (th g : ℝ) (hth : 0 < th) (hg : 0 < g) :
    -deriv (fun r ↦ th * (1 - r) / (r * g)) 1 = th / g := by
  have hder : HasDerivAt (fun r ↦ th * (1 - r) / (r * g)) _ 1 :=
    (((hasDerivAt_id' _).const_sub 1).const_mul th).fun_div ((hasDerivAt_id' _).mul_const g) (by positivity)
  rw [hder.deriv]
  field_simp
  ring

/-- At r = 1, the rate at which the final temperature ratio changes as r is lowered is the sum of a compression term th(1 − 1/g) and a mixing term (th/g)(1 − th). -/
theorem small_top_up_splits_into_compression_and_mixing (th g : ℝ) (hth : 0 < th) (hg : 0 < g) (hne : 1 + 1 * (g / th - 1) ≠ 0) :
    -deriv (fun r ↦ g / (1 + r * (g / th - 1))) 1 = th * (1 - 1 / g) + th / g * (1 - th) := by
  have hder : HasDerivAt (fun r ↦ g / (1 + r * (g / th - 1))) _ 1 :=
    (hasDerivAt_const _ g).fun_div (((hasDerivAt_id' _).mul_const (g / th - 1)).const_add 1) (by positivity)
  rw [hder.deriv]
  grind

/-- For residual gas initially at the supply temperature (th = 1), the derivative of the final temperature ratio with respect to g at g = 1 is 1 − r. -/
theorem slope_in_heat_capacity_ratio_at_one (r : ℝ) (hr : 0 < r) (hne : 1 + r * (1 / 1 - 1) ≠ 0) :
    deriv (fun g ↦ g / (1 + r * (g / 1 - 1))) 1 = 1 - r := by
  have hder : HasDerivAt (fun g ↦ g / (1 + r * (g / 1 - 1))) _ 1 :=
    (hasDerivAt_id' _).fun_div (((((hasDerivAt_id' _).div_const 1).sub_const 1).const_mul r).const_add 1) (by positivity)
  rw [hder.deriv]
  ring

end FinalTemperatureOfAnIdealGas
